import Mathlib

/-!
# Presence imaging of a two-level atom: recovering the population and quantifying the disturbance

An atom in a tweezer is imaged for presence. Level |g⟩ is reported present with certainty, level |d⟩ with probability ss². The input is assumed pure, |ψ⟩ = √(1 − qs)|g⟩ + √qs|d⟩, so qs is the population of |d⟩. Acceptance is assumed to update the state by √E = |g⟩⟨g| + ss|d⟩⟨d| followed by normalization, so ss is the factor multiplying the |d⟩ amplitude.

The miss probability is ε = qs(1 − ss²), and the acceptance probability is p = 1 − ε. With u = qs(1 − ss), the expectation value of √E is c = 1 − u. The input and accepted states have overlap c/√p, and the trace norm D of the difference of their density operators satisfies D²/4 = 1 − c²/p. The theorems are algebraic identities between these expressions.
-/

open Real

namespace PresenceImagingOfATwoLevel

/-- For positive qs and ss with 2u − ε ≠ 0, the population qs of |d⟩ equals u²/(2u − ε), where u = qs(1 − ss) and ε = qs(1 − ss²) is the miss probability. -/
theorem population_eq_u_sq_div_two_u_sub_miss_probability (qs ss : ℝ) (hqs : 0 < qs) (hss : 0 < ss)
    (hne : 2 * qs * (1 - ss) - qs * (1 - ss ^ 2) ≠ 0) :
    (qs * (1 - ss)) ^ 2 / (2 * qs * (1 - ss) - qs * (1 - ss ^ 2)) = qs := by
  grind

/-- For positive qs and ss and nonzero acceptance probability p = 1 − qs(1 − ss²), one minus the squared overlap of the input and accepted states, 1 − c²/p with c = 1 − qs(1 − ss), equals qs(1 − qs)(1 − ss)²/p. -/
theorem one_sub_squared_overlap_closed_form (qs ss : ℝ) (hqs : 0 < qs) (hss : 0 < ss) (hne : 1 - qs * (1 - ss ^ 2) ≠ 0) :
    1 - (1 - qs * (1 - ss)) ^ 2 / (1 - qs * (1 - ss ^ 2)) = qs * (1 - qs) * (1 - ss) ^ 2 / (1 - qs * (1 - ss ^ 2)) := by
  field_simp
  ring

end PresenceImagingOfATwoLevel
